import Mathlib

/-!
# Poisson vibrational lines in the C 1s spectrum of CO: coupling strength and a ratio test

C 1s ionisation of CO is modelled by a core level coupled linearly, with energy g, to a harmonic stretch whose quantum ωₚ is unchanged by the hole. For sudden ionisation from the vibrational ground state and equal detection efficiency, line n has mean count K·zⁿ/n!; this Poisson form is taken as given. Here z = (g/ωₚ)² is the coupling strength, and K is the mean count of the main line n = 0, so it includes the factor exp(−z).

The symbols u0, u1, u2 are the counts of lines 0, 1, 2, and Qs = 2·u0·u2/u1² is the ratio used to test the model. The counts are independent Poisson variables, each with its variance taken equal to the count. Errors are propagated to first order: the variance of Qs is the sum, over the counts, of its squared partial derivative times that count's variance.
-/

open Real

namespace PoissonVibrationalLinesInTheC

/-- For the mean counts Nₙ = K·zⁿ/n! with K and z positive, the ratio (N₁ + 2N₂ + 3N₃)/(N₀ + N₁ + N₂) equals the coupling strength z, whatever the scale K. -/
theorem coupling_strength_eq_ratio_of_mean_counts (z K : ℝ) (hz : 0 < z) (hK : 0 < K) :
    (K * z + 2 * (K * z ^ 2 / 2) + 3 * (K * z ^ 3 / 6)) / (K + K * z + K * z ^ 2 / 2) = z := by
  field_simp
  ring

/-- For the mean counts Nₙ = K·zⁿ/n!, the ratio 2N₀N₂/N₁² equals 1 for all positive K and z. -/
theorem test_ratio_eq_one_at_mean_counts (z K : ℝ) (hz : 0 < z) (hK : 0 < K) :
    2 * K * (K * z ^ 2 / 2) / (K * z) ^ 2 = 1 := by
  field_simp

/-- For positive counts, the squared partial derivatives of Qs = 2·u0·u2/u1² with respect to u0, u1 and u2, each multiplied by that count, summed and divided by Qs², give 1/u0 + 4/u1 + 1/u2. This is the first-order relative variance of Qs for independent Poisson counts. -/
theorem test_ratio_first_order_relative_variance (u0 u1 u2 Qs : ℝ) (hu0 : 0 < u0) (hu1 : 0 < u1) (hu2 : 0 < u2)
    (eQs : Qs = 2 * u0 * u2 / u1 ^ 2) :
    ((deriv (fun u0 ↦ 2 * u0 * u2 / u1 ^ 2) u0) ^ 2 * u0 + (deriv (fun u1 ↦ 2 * u0 * u2 / u1 ^ 2) u1) ^ 2 * u1 + (deriv (fun u2 ↦ 2 * u0 * u2 / u1 ^ 2) u2) ^ 2 * u2) / Qs ^ 2 = 1 / u0 + 4 / u1 + 1 / u2 := by
  subst eQs
  have hder1 : HasDerivAt (fun u0 ↦ 2 * u0 * u2 / u1 ^ 2) _ u0 :=
    (((hasDerivAt_id' _).const_mul 2).mul_const u2).div_const (u1 ^ 2)
  have hder2 : HasDerivAt (fun u1 ↦ 2 * u0 * u2 / u1 ^ 2) _ u1 :=
    (hasDerivAt_const _ (2 * u0 * u2)).fun_div ((hasDerivAt_id' _).fun_pow 2) (by positivity)
  have hder3 : HasDerivAt (fun u2 ↦ 2 * u0 * u2 / u1 ^ 2) _ u2 :=
    ((hasDerivAt_id' _).const_mul (2 * u0)).div_const (u1 ^ 2)
  rw [hder1.deriv, hder2.deriv, hder3.deriv]
  field_simp
  ring

end PoissonVibrationalLinesInTheC
